import Mathlib

/-!
# Pulse of a passively Q-switched laser with a bleached absorber

A passively Q-switched laser emits a pulse after its absorber has bleached at once and at no energy cost. The absorber stays bleached, and pumping and spontaneous decay are left out during the pulse. Gain and losses are power exponents per round trip.

The full rate equations for circulating power P and gain x are dP/dt = (x − ls)·P/Ts and dx/dt = −x·P/Es. A smaller model, for qs ≪ ls, replaces the factor x in the second equation by ls.

Here qs is the unbleached absorber loss, ls the nonsaturable loss including output coupling, Ts the round-trip time, and Es the energy stored in the medium per unit of gain. gi is the gain at the start of the pulse, and t the time from the pulse peak. Ps and us are the small model's circulating power and excess gain (gain minus ls) at time t.
-/

open Real

namespace PulseOfAPassivelyQSwitched

/-- The time derivative of the sech² pulse equals the excess gain times the circulating power divided by the round-trip time, where the excess gain follows −qs·tanh(qs·t/(2·Ts)). -/
theorem sech_sq_pulse_satisfies_power_equation (t qs ls Ts Es Ps us : ℝ) (hqs : 0 < qs) (hls : 0 < ls) (hTs : 0 < Ts) (hEs : 0 < Es)
    (ePs : Ps = Es * qs ^ 2 / (2 * ls * Ts) / (cosh (qs * t / (2 * Ts))) ^ 2)
    (eus : us = (-qs) * tanh (qs * t / (2 * Ts))) :
    deriv (fun t ↦ Es * qs ^ 2 / (2 * ls * Ts) / (cosh (qs * t / (2 * Ts))) ^ 2) t = us * Ps / Ts := by
  subst eus ePs
  have hder : HasDerivAt (fun t ↦ Es * qs ^ 2 / (2 * ls * Ts) / (cosh (qs * t / (2 * Ts))) ^ 2) _ t :=
    (hasDerivAt_const _ (Es * qs ^ 2 / (2 * ls * Ts))).fun_div ((((hasDerivAt_id' _).const_mul qs).div_const (2 * Ts)).cosh.fun_pow 2) (by positivity)
  rw [hder.deriv]
  simp only [Real.sinh_eq, Real.cosh_eq, Real.tanh_eq_sinh_div_cosh]
  field_simp
  ring

/-- The circulating power, written as Es/Ts·(gi − x − ls·log(gi/x)), has the derivative −(Es/Ts)·(x − ls)/x with respect to the gain x. This is the ratio of the full rate equations for power and gain. -/
theorem deriv_power_with_respect_to_gain (x ls Ts Es gi : ℝ) (hx : 0 < x) (hls : 0 < ls) (hTs : 0 < Ts) (hEs : 0 < Es)
    (hgi : 0 < gi) :
    deriv (fun x ↦ Es / Ts * (gi - x - ls * log (gi / x))) x = (-(Es / Ts)) * (x - ls) / x := by
  have hder : HasDerivAt (fun x ↦ Es / Ts * (gi - x - ls * log (gi / x))) _ x :=
    (((hasDerivAt_id' _).const_sub gi).fun_sub ((((hasDerivAt_const _ gi).fun_div (hasDerivAt_id' _) (by positivity)).log (by positivity)).const_mul ls)).const_mul (Es / Ts)
  rw [hder.deriv]
  field_simp
  ring

end PulseOfAPassivelyQSwitched
